import Mathlib

/-!
# Electrostatic pull-in of a plate and Paschen breakdown in its gap

A rigid conducting plate of area As, on a spring of stiffness ks, faces a parallel electrode at rest gap gs. The source voltage Vs displaces it by xs toward the electrode, leaving the gap d = gs − xs; xi = xs/gs. The field E = Vs/d is uniform; the gas has permittivity es (ε₀) and pressure p. The dimensionless load es·As·Vs²/(2·ks·gs³) equals xi·(1 − xi)² in equilibrium.

An electron makes α = A1s·p·exp(−Bs·p/E) ionisations per unit length, with Townsend constants A1s and Bs. Each ion releases γ cathode electrons on average; breakdown means αd ≥ Lams, where Lams = ln(1 + 1/γ). With Ps = p·d, the Paschen breakdown voltage is Bs·Ps/ln(A1s·Ps/Lams) for A1s·Ps > Lams. Its minimum is Vm, and u is d divided by the gap at that minimum, so αd = Lams·u·exp(1 − u·Vm/Vs).
-/

open Real

namespace ElectrostaticPullInOfAPlate

/-- At fixed voltage, minus the derivative of the potential energy ks·xs²/2 − es·As·Vs²/(2(gs − xs)) with respect to the displacement xs equals the electrostatic attraction es·As·Vs²/(2(gs − xs)²) minus the spring's restoring force ks·xs. -/
theorem net_force_from_potential_energy (xs gs ks As Vs es : ℝ) (hxs : 0 < xs) (hgs : 0 < gs) (hks : 0 < ks) (hAs : 0 < As)
    (hVs : 0 < Vs) (hes : 0 < es) (hne : 2 * (gs - xs) ≠ 0) (hne1 : 2 * (gs - xs) ^ 2 ≠ 0) :
    -deriv (fun xs ↦ ks * xs ^ 2 / 2 - es * As * Vs ^ 2 / (2 * (gs - xs))) xs = es * As * Vs ^ 2 / (2 * (gs - xs) ^ 2) - ks * xs := by
  have hder : HasDerivAt (fun xs ↦ ks * xs ^ 2 / 2 - es * As * Vs ^ 2 / (2 * (gs - xs))) _ xs :=
    ((((hasDerivAt_id' _).fun_pow 2).const_mul ks).div_const 2).fun_sub ((hasDerivAt_const _ (es * As * Vs ^ 2)).fun_div (((hasDerivAt_id' _).const_sub gs).const_mul 2) hne)
  rw [hder.deriv]
  field_simp
  ring

/-- At the displacement xi·gs, the net force on the plate equals ks·gs·(λ − xi·(1 − xi)²)/(1 − xi)², where λ = es·As·Vs²/(2·ks·gs³) is the dimensionless load. -/
theorem net_force_in_dimensionless_variables (gs ks As Vs es xi : ℝ) (hgs : 0 < gs) (hks : 0 < ks) (hAs : 0 < As) (hVs : 0 < Vs)
    (hes : 0 < es) (hxi : 0 < xi) (hne : 2 * (gs - xi * gs) ^ 2 ≠ 0)
    (hne1 : (1 - xi) ^ 2 ≠ 0) :
    es * As * Vs ^ 2 / (2 * (gs - xi * gs) ^ 2) - ks * (xi * gs) = ks * gs * (es * As * Vs ^ 2 / (2 * ks * gs ^ 3) - xi * (1 - xi) ^ 2) / (1 - xi) ^ 2 := by
  grind

/-- The derivative of the equilibrium load xi·(1 − xi)² with respect to the dimensionless displacement xi is (1 − xi)(1 − 3·xi). -/
theorem derivative_of_equilibrium_load (xi : ℝ) (hxi : 0 < xi) :
    deriv (fun xi ↦ xi * (1 - xi) ^ 2) xi = (1 - xi) * (1 - 3 * xi) := by
  have hder : HasDerivAt (fun xi ↦ xi * (1 - xi) ^ 2) _ xi :=
    (hasDerivAt_id' _).fun_mul (((hasDerivAt_id' _).const_sub 1).fun_pow 2)
  rw [hder.deriv]
  ring

/-- The difference between the pull-in load 4/27 and the equilibrium load xi·(1 − xi)² factorises as (1/3 − xi)²·(4/3 − xi). -/
theorem pull_in_load_minus_equilibrium_load_factorises (xi : ℝ) (hxi : 0 < xi) :
    4 / 27 - xi * (1 - xi) ^ 2 = (1 / 3 - xi) ^ 2 * (4 / 3 - xi) := by
  ring

/-- With ℓ = ln(A1s·Ps/Lams) nonzero, the derivative of the Paschen expression Bs·Ps/ℓ with respect to the pressure–gap product Ps is Bs·(ℓ − 1)/ℓ². -/
theorem slope_of_paschen_curve (Ps A1s Bs Lams : ℝ) (hPs : 0 < Ps) (hA1s : 0 < A1s) (hBs : 0 < Bs) (hLams : 0 < Lams)
    (hne : log (A1s * Ps / Lams) ≠ 0) (hne1 : (log (A1s * Ps / Lams)) ^ 2 ≠ 0) :
    deriv (fun Ps ↦ Bs * Ps / log (A1s * Ps / Lams)) Ps = Bs * (log (A1s * Ps / Lams) - 1) / (log (A1s * Ps / Lams)) ^ 2 := by
  have hder : HasDerivAt (fun Ps ↦ Bs * Ps / log (A1s * Ps / Lams)) _ Ps :=
    ((hasDerivAt_id' _).const_mul Bs).fun_div ((((hasDerivAt_id' _).const_mul A1s).div_const Lams).log (by positivity)) hne
  rw [hder.deriv]
  field_simp

/-- At fixed voltage, the derivative of the avalanche exponent αd = Lams·u·exp(1 − u·Vm/Vs) with respect to the reduced gap u is Lams·exp(1 − u·Vm/Vs)·(1 − u·Vm/Vs). -/
theorem derivative_of_avalanche_exponent_in_reduced_gap (Vs Lams Vm u : ℝ) (hVs : 0 < Vs) (hLams : 0 < Lams) (hVm : 0 < Vm) (hu : 0 < u) :
    deriv (fun u ↦ Lams * u * exp (1 - u * Vm / Vs)) u = Lams * exp (1 - u * Vm / Vs) * (1 - u * Vm / Vs) := by
  have hder : HasDerivAt (fun u ↦ Lams * u * exp (1 - u * Vm / Vs)) _ u :=
    ((hasDerivAt_id' _).const_mul Lams).fun_mul ((((hasDerivAt_id' _).mul_const Vm).div_const Vs).const_sub 1).exp
  rw [hder.deriv]
  ring

/-- At the reduced gap u = Vs/Vm, the avalanche exponent αd equals Lams·Vs/Vm. -/
theorem avalanche_exponent_at_reduced_gap_equal_to_voltage_ratio (Vs Lams Vm : ℝ) (hVs : 0 < Vs) (hLams : 0 < Lams) (hVm : 0 < Vm) :
    Lams * (Vs / Vm) * exp (1 - Vs / Vm * Vm / Vs) = Lams * Vs / Vm := by
  simp only [Real.exp_add, Real.exp_sub, Real.exp_neg]
  field_simp

end ElectrostaticPullInOfAPlate
